import Mathlib

/-!
# Errors of sample means: response of a two-state variable and the critical self-averaging exponent

In the canonical ensemble, the error of a sample mean of A is set by Var(A). A field adding −yA to the energy gives the response ∂⟨A⟩/∂y = b·Var(A), where b = 1/(k_B T). The first theorem concerns the special case where A is 0 or 1, with zero-field energies 0 and w > 0. Then ⟨A⟩ = 1/(1 + exp(b(w − y))) and Var(A) = ⟨A⟩ − ⟨A⟩².

The second theorem concerns a critical point in d dimensions with correlation-length exponent nu. Hyperscaling is assumed, so 2 − d·nu is the heat-capacity exponent α. For 0 < α < 1, finite-size scaling is taken to give a squared error of the energy per particle falling as L^(−λ) at fixed sample count, where L is the cell side and λ = d − α/nu.
-/

open Real

namespace ErrorsOfSampleMeansResponseOf

/-- For a two-state variable with mean 1/(1 + exp(b(w − y))), the derivative of the mean with respect to the field y at y = 0 equals b(p − p²). Here p = 1/(1 + exp(bw)) is the zero-field mean and p − p² is the zero-field variance. -/
theorem two_state_response_eq_beta_mul_variance (b w : ℝ) (hb : 0 < b) (hw : 0 < w) :
    deriv (fun y ↦ 1 / (1 + exp (b * (w - y)))) 0 = b * (1 / (1 + exp (b * w)) - 1 / (1 + exp (b * w)) ^ 2) := by
  have hder : HasDerivAt (fun y ↦ 1 / (1 + exp (b * (w - y)))) _ 0 :=
    (hasDerivAt_const _ 1).fun_div ((((hasDerivAt_id' _).const_sub w).const_mul b).exp.const_add 1) (by positivity)
  rw [hder.deriv]
  field_simp
  ring

/-- With α = 2 − d·nu from hyperscaling and positive d and nu, the exponent d − α/nu equals 2(1 − α)/nu. -/
theorem self_averaging_exponent_under_hyperscaling (nu d : ℝ) (hnu : 0 < nu) (hd : 0 < d) :
    d - (2 - d * nu) / nu = 2 * (1 - (2 - d * nu)) / nu := by
  field_simp
  ring

end ErrorsOfSampleMeansResponseOf
